import Mathlib

/-!
# Spin connection and the Belinfante–Rosenfeld superpotential

A field with spin tensor S^{λμν} = −S^{λνμ} is coupled to a frame deformed to first order by h_{μν}. The Lagrangian gains the term ½S^{λμν}Ω_{λμν}, with the connection Ω_{λμν} = −∂_λh_{[μν]} + ∂_μh_{(λν)} − ∂_νh_{(λμ)} (unit-weight brackets), antisymmetric in its last two indices. The Belinfante–Rosenfeld superpotential is B^{λμν} = ½(S^{λμν} + S^{μνλ} − S^{νλμ}), antisymmetric in its first two. These formulas for Ω and B are the premises.

The theorems are algebraic identities for components with the distinct indices 0, 1, 2. Each derivative ∂_λh_{μν} is represented by a product of real numbers: k0, k1, k2 stand for ∂₀, ∂₁, ∂₂, and H01, H10, H02, H20, H12, H21 for the corresponding h_{μν}. Om012, Om120, Om201 are Ω₀₁₂, Ω₁₂₀, Ω₂₀₁; Sa, Sb, Sc are S⁰¹², S¹²⁰, S²⁰¹; Ba, Bb, Bc are B⁰¹², B¹²⁰, B²⁰¹.
-/

open Real

namespace SpinConnectionAndTheBelinfanteRosenfeld

/-- The connection satisfies Ω₀₁₂ + Ω₂₀₁ = ∂₀h₂₁ − ∂₂h₀₁, with derivatives represented by products. Since Ω₂₀₁ = −Ω₂₁₀, this is one component of the linearised zero-torsion condition. -/
theorem connection_satisfies_torsion_free_component (k0 k1 k2 H01 H10 H02 H20 H12 H21 Om012 Om201 : ℝ)
    (eOm012 : Om012 = (-k0) * (H12 - H21) / 2 + k1 * (H02 + H20) / 2 - k2 * (H01 + H10) / 2)
    (eOm201 : Om201 = (-k2) * (H01 - H10) / 2 + k0 * (H21 + H12) / 2 - k1 * (H20 + H02) / 2) :
    Om012 + Om201 = k0 * H21 - k2 * H01 := by
  subst eOm201 eOm012
  ring

/-- With derivatives represented by products, the terms of ½S^{λμν}Ω_{λμν} whose indices are permutations of 0, 1, 2 add up to the corresponding terms of −B^{λμν}∂_λh_{μν}, where B is the Belinfante–Rosenfeld superpotential. -/
theorem spin_connection_coupling_eq_superpotential_coupling (Sa Sb Sc k0 k1 k2 H01 H10 H02 H20 H12 H21 Ba Bb Bc Om012 Om120 Om201 : ℝ)
    (eBa : Ba = (Sa + Sb - Sc) / 2) (eBb : Bb = (Sb + Sc - Sa) / 2)
    (eBc : Bc = (Sc + Sa - Sb) / 2)
    (eOm012 : Om012 = (-k0) * (H12 - H21) / 2 + k1 * (H02 + H20) / 2 - k2 * (H01 + H10) / 2)
    (eOm120 : Om120 = (-k1) * (H20 - H02) / 2 + k2 * (H10 + H01) / 2 - k0 * (H12 + H21) / 2)
    (eOm201 : Om201 = (-k2) * (H01 - H10) / 2 + k0 * (H21 + H12) / 2 - k1 * (H20 + H02) / 2) :
    Om012 * Sa + Om120 * Sb + Om201 * Sc = -(Ba * (k0 * H12 - k1 * H02) + Bb * (k1 * H20 - k2 * H10) + Bc * (k2 * H01 - k0 * H21)) := by
  subst eOm201 eOm120 eOm012 eBc eBb eBa
  ring

end SpinConnectionAndTheBelinfanteRosenfeld
